import Mathlib

/-!
# Spin readout by tunnelling with relaxation

A quantum dot holds one electron at time 0, either spin up or spin down. Spin up tunnels out at rate a, spin down tunnels out at rate b, and spin up relaxes to spin down at rate W; the reverse process is excluded. The rates are constant and the processes memoryless, with a + W ≠ b. A detector registers every tunnel-out event and nothing else, and a click means at least one event between 0 and t.

Lam = a + W is the total rate at which the spin-up state empties. For an electron that starts spin up, pu is the probability that it is still in the dot with spin up at time t, and pd the probability that it is still there with spin down, never having left. Vis is the visibility at time t: the click probability for initial spin up minus that for initial spin down.
-/

open Real

namespace SpinReadoutByTunnellingWithRelaxation

/-- The closed form of pd satisfies the rate equation d(pd)/dt = W·pu − b·pd: relaxation from spin up feeds the spin-down occupation, and tunnelling drains it. -/
theorem spin_down_occupation_rate_equation (a b W t Lam pd pu : ℝ) (ha : 0 < a) (hb : 0 < b) (hW : 0 < W) (ht : 0 < t)
    (hne : Lam - b ≠ 0) (hne1 : a + W - b ≠ 0) (eLam : Lam = a + W)
    (epd : pd = W / (Lam - b) * (exp ((-b) * t) - exp ((-Lam) * t)))
    (epu : pu = exp ((-Lam) * t)) :
    deriv (fun t ↦ W / (a + W - b) * (exp ((-b) * t) - exp ((-(a + W)) * t))) t = W * pu - b * pd := by
  subst epu epd eLam
  have hder : HasDerivAt (fun t ↦ W / (a + W - b) * (exp ((-b) * t) - exp ((-(a + W)) * t))) _ t :=
    (((hasDerivAt_id' _).const_mul (-b)).exp.fun_sub ((hasDerivAt_id' _).const_mul (-(a + W))).exp).const_mul (W / (a + W - b))
  rw [hder.deriv]
  field_simp
  ring

/-- The no-click probability for initial spin down, e^(−b·t), minus that for initial spin up, pu + pd, equals the closed form of the visibility, (a − b)/(Lam − b)·(e^(−b·t) − e^(−Lam·t)). -/
theorem visibility_from_no_click_probabilities (a b W t Lam Vis pd pu : ℝ) (ha : 0 < a) (hb : 0 < b) (hW : 0 < W) (ht : 0 < t)
    (hne : Lam - b ≠ 0) (eLam : Lam = a + W)
    (eVis : Vis = (a - b) / (Lam - b) * (exp ((-b) * t) - exp ((-Lam) * t)))
    (epd : pd = W / (Lam - b) * (exp ((-b) * t) - exp ((-Lam) * t)))
    (epu : pu = exp ((-Lam) * t)) :
    exp ((-b) * t) - pu - pd = Vis := by
  subst epu epd eVis eLam
  field_simp
  ring

/-- The closed form of the visibility satisfies d(Vis)/dt = (a − b)·pu − b·Vis. -/
theorem visibility_rate_equation (a b W t Lam Vis pu : ℝ) (ha : 0 < a) (hb : 0 < b) (hW : 0 < W) (ht : 0 < t)
    (hne : Lam - b ≠ 0) (hne1 : a + W - b ≠ 0) (eLam : Lam = a + W)
    (eVis : Vis = (a - b) / (Lam - b) * (exp ((-b) * t) - exp ((-Lam) * t)))
    (epu : pu = exp ((-Lam) * t)) :
    deriv (fun t ↦ (a - b) / (a + W - b) * (exp ((-b) * t) - exp ((-(a + W)) * t))) t = (a - b) * pu - b * Vis := by
  subst epu eVis eLam
  have hder : HasDerivAt (fun t ↦ (a - b) / (a + W - b) * (exp ((-b) * t) - exp ((-(a + W)) * t))) _ t :=
    (((hasDerivAt_id' _).const_mul (-b)).exp.fun_sub ((hasDerivAt_id' _).const_mul (-(a + W))).exp).const_mul ((a - b) / (a + W - b))
  rw [hder.deriv]
  field_simp
  ring

end SpinReadoutByTunnellingWithRelaxation
